import Mathlib

/-!
# Andreev reflection at a normal metal–superconductor contact: two identities for the shot noise

A phase-coherent normal wire joins a normal reservoir to a superconductor through a clean interface, at voltage V and temperature T. Scattering is elastic, spin-independent and time-reversal symmetric, and electrons in the wire do not interact. Both eV and k_BT lie far below the gap and the Thouless energy, so charge crosses in pairs by Andreev reflection.

tau is the normal-state transmission eigenvalue of one channel. An incoming electron returns as a hole with probability tau²/(2 − tau)², and as an electron with probability 4(1 − tau)/(2 − tau)². These expressions are taken as given.

fa = f(E − eV) and fb = f(E + eV) are the occupations of the incoming electron and hole states, where f is the Fermi function and E the energy measured from the superconductor's electrochemical potential. The square (fa − fb)² enters the finite-temperature noise. Both theorems are algebraic identities between real numbers.
-/

open Real

namespace AndreevReflectionAtANormalMetal

/-- For a channel with transmission tau > 0 and (2 − tau)² ≠ 0, one minus the Andreev reflection probability tau²/(2 − tau)² equals the normal reflection probability 4(1 − tau)/(2 − tau)². -/
theorem one_sub_andreev_probability_eq_normal_reflection (tau : ℝ) (htau : 0 < tau) (hne : (2 - tau) ^ 2 ≠ 0) :
    1 - tau ^ 2 / (2 - tau) ^ 2 = 4 * (1 - tau) / (2 - tau) ^ 2 := by
  grind

/-- For positive electron and hole occupations fa and fb, the square (fa − fb)² equals the probability fa(1 − fb) + fb(1 − fa) that exactly one of the two states is filled, minus the occupation variances fa(1 − fa) and fb(1 − fb). -/
theorem squared_difference_of_electron_and_hole_occupations (fa fb : ℝ) (hfa : 0 < fa) (hfb : 0 < fb) :
    (fa - fb) ^ 2 = fa * (1 - fb) + fb * (1 - fa) - fa * (1 - fa) - fb * (1 - fb) := by
  ring

end AndreevReflectionAtANormalMetal
